import Mathlib

/-!
# Ion density and edge flux in a strongly electronegative slab plasma

A steady slab plasma holds positive and negative ions of equal density u and equal temperature. The density is N at the midplane, where it is greatest, and zero at the edges. The model neglects the negative-ion flux divided by its diffusion coefficient, so the field balances the diffusion of the negative ions and the positive-ion flux is −2D·du/dx, with D the positive ions' diffusion coefficient. Ions recombine at the rate K·u² per volume. Ionization has the uniform rate G = K·N²·(1 + de) per volume, so de is its relative excess over recombination at the midplane. Continuity then gives the first integral D·(du/dx)² = G·(N − u) − K·(N³ − u³)/3. The variable v is defined by v² = 1 − u/N.
-/

open Real

namespace IonDensityAndEdgeFluxIn

/-- Divided by K·N³, the right side of the first integral is v² times a bracket, written here with u/N = 1 − v². This bracket equals de + v²·(1 − v²/3). -/
theorem gradient_factor_in_deficit_variable (v de : ℝ) (hv : 0 < v) (hde : 0 < de) :
    1 + de - (1 + (1 - v ^ 2) + (1 - v ^ 2) ^ 2) / 3 = de + v ^ 2 * (1 - v ^ 2 / 3) := by
  ring

/-- For de = 0, the right side of the first integral divided by K equals (N − u)²·(u + 2N)/3. -/
theorem first_integral_factors_at_zero_excess (N u : ℝ) (hN : 0 < N) (hu : 0 < u) :
    N ^ 2 * (N - u) - (N ^ 3 - u ^ 3) / 3 = (N - u) ^ 2 * (u + 2 * N) / 3 := by
  ring

/-- The squared positive-ion flux at the edge, taken as 4D times the right side of the first integral at u = 0, equals (8/3)·D·K·N³·(1 + 3de/2). -/
theorem edge_flux_squared_from_first_integral (D K N de : ℝ) (hD : 0 < D) (hK : 0 < K) (hN : 0 < N) (hde : 0 < de) :
    4 * D * (K * N ^ 2 * (1 + de) * N - K * N ^ 3 / 3) = 8 * D * K * N ^ 3 / 3 * (1 + 3 * de / 2) := by
  ring

end IonDensityAndEdgeFluxIn
